import Mathlib

/-!
# Initial slip after a quench to the critical point: mode variances, one-loop terms and the large-n solution

An n-component field φ in d dimensions obeys ∂ₜφ = (∇²−r−uφ²)φ+ζ, with white noise ζ of strength 2. At time t=0 it is quenched to the critical value r=r_c from a Gaussian state with mode variance Del. A linear mode with wave number k and relaxation rate k²+rho has variance C obeying ∂ₜC = 2−2(k²+rho)C.

When fast modes at the cutoff Λ are eliminated, w=φ² is the squared uniform slow field and q=Λ²+r.

For n→∞, φ²/n is replaced by its mean, v=n·u, and the initial magnetisation is √n·mu. The integrating factor Y(t) = exp(2∫₀ᵗrho(s)ds) then obeys Y′/2 = rY+v·mu²+v·Del·f+2v(f∗Y), with Y(0)=1. Here f(t) = ∫exp(−2k²t)dᵈk/(2π)ᵈ and ∗ is convolution in time. With F the Laplace transform of f and p the Laplace variable, fp=F(p), df=F(0)−F(p), and r_c=−2v(fp+df).
-/

open Real

namespace InitialSlipAfterAQuenchTo

/-- The variance C(t) = 1/k² + (Del − 1/k²)·exp(−2k²t) satisfies ∂ₜC = 2 − 2k²C, the variance equation for rho = 0. -/
theorem critical_mode_variance_solves_relaxation_equation (t k Del : ℝ) (ht : 0 < t) (hk : 0 < k) (hDel : 0 < Del) :
    deriv (fun t ↦ 1 / k ^ 2 + (Del - 1 / k ^ 2) * exp ((-2) * k ^ 2 * t)) t = 2 - 2 * k ^ 2 * (1 / k ^ 2 + (Del - 1 / k ^ 2) * exp ((-2) * k ^ 2 * t)) := by
  have hder : HasDerivAt (fun t ↦ 1 / k ^ 2 + (Del - 1 / k ^ 2) * exp ((-2) * k ^ 2 * t)) _ t :=
    (((hasDerivAt_id' _).const_mul ((-2) * k ^ 2)).exp.const_mul (Del - 1 / k ^ 2)).const_add (1 / k ^ 2)
  rw [hder.deriv]
  field_simp
  ring

/-- One fast component of stiffness q + 3uw and n − 1 of stiffness q + uw contribute ½[ln(q + 3uw) + (n − 1)·ln(q + uw)] to the energy per mode. Its derivative with respect to w = φ² at w = 0 is (n + 2)u/(2q). -/
theorem shell_energy_quadratic_coefficient (n u q : ℝ) (hn : 0 < n) (hu : 0 < u) (hq : 0 < q) :
    deriv (fun w ↦ (log (q + 3 * u * w) + (n - 1) * log (q + u * w)) / 2) 0 = (n + 2) * u / (2 * q) := by
  have hder : HasDerivAt (fun w ↦ (log (q + 3 * u * w) + (n - 1) * log (q + u * w)) / 2) _ 0 :=
    (((((hasDerivAt_id' _).const_mul (3 * u)).const_add q).log (by positivity)).fun_add (((((hasDerivAt_id' _).const_mul u).const_add q).log (by positivity)).const_mul (n - 1))).div_const 2
  rw [hder.deriv]
  ring

/-- For constant rho > 0, the variance C(t) = [1 − exp(−2(k² + rho)t)]/(k² + rho), which starts from zero, satisfies ∂ₜC = 2 − 2(k² + rho)C. -/
theorem constant_rate_mode_variance_solves_relaxation_equation (t k rho : ℝ) (ht : 0 < t) (hk : 0 < k) (hrho : 0 < rho) :
    deriv (fun t ↦ (1 - exp ((-2) * (k ^ 2 + rho) * t)) / (k ^ 2 + rho)) t = 2 - 2 * (1 - exp ((-2) * (k ^ 2 + rho) * t)) := by
  have hder : HasDerivAt (fun t ↦ (1 - exp ((-2) * (k ^ 2 + rho) * t)) / (k ^ 2 + rho)) _ t :=
    (((hasDerivAt_id' _).const_mul ((-2) * (k ^ 2 + rho))).exp.const_sub 1).div_const (k ^ 2 + rho)
  rw [hder.deriv]
  field_simp
  ring

/-- For the variance C = [1 − exp(−2(k² + rho)t)]/(k² + rho), minus the derivative with respect to rho at rho = 0 equals [1 − (1 + 2k²t)·exp(−2k²t)]/k⁴. -/
theorem mode_variance_first_order_change_with_rate (t k : ℝ) (ht : 0 < t) (hk : 0 < k) (hne : k ^ 2 + 0 ≠ 0) :
    -deriv (fun rho ↦ (1 - exp ((-2) * (k ^ 2 + rho) * t)) / (k ^ 2 + rho)) 0 = (1 - (1 + 2 * k ^ 2 * t) * exp ((-2) * k ^ 2 * t)) / k ^ 4 := by
  have hder : HasDerivAt (fun rho ↦ (1 - exp ((-2) * (k ^ 2 + rho) * t)) / (k ^ 2 + rho)) _ 0 :=
    (((((hasDerivAt_id' _).const_add (k ^ 2)).const_mul (-2)).mul_const t).exp.const_sub 1).fun_div ((hasDerivAt_id' _).const_add (k ^ 2)) (by positivity)
  rw [hder.deriv]
  ring

/-- The expression Ỹ = (1/2 + v·Del·fp + v·mu²/p)/(p/2 + 2v·df) satisfies (pỸ − 1)/2 = (r_c + 2v·fp)Ỹ + v·mu²/p + v·Del·fp with r_c = −2v(fp + df). This algebraic equation is the Laplace-transformed equation for Y at the critical point. -/
theorem large_n_integrating_factor_solves_laplace_equation (Del p v mu fp df : ℝ) (hDel : 0 < Del) (hp : 0 < p) (hv : 0 < v) (hmu : 0 < mu)
    (hfp : 0 < fp) (hdf : 0 < df) :
    (p * (1 / 2 + v * Del * fp + v * mu ^ 2 / p) / (p / 2 + 2 * v * df) - 1) / 2 = ((-2) * v * (fp + df) + 2 * v * fp) * (1 / 2 + v * Del * fp + v * mu ^ 2 / p) / (p / 2 + 2 * v * df) + v * mu ^ 2 / p + v * Del * fp := by
  field_simp
  ring

/-- With the infinite-n values z = 2 for the dynamic exponent and θ′ = (4 − d)/4 for the initial-slip exponent, the autocorrelation exponent λ = d − zθ′ equals 3d/2 − 2. -/
theorem large_n_autocorrelation_exponent (d : ℝ) (hd : 0 < d) :
    d - 2 * (4 - d) / 4 = 3 * d / 2 - 2 := by
  ring

end InitialSlipAfterAQuenchTo
